import Mathlib

/-!
# Film stress and shear traction in a cooled pad bonded to a compliant layer

A long Al pad is perfectly bonded to a benzocyclobutene layer on a rigid base and cooled. Everything is linear elastic. The film stress is uniform through the film, and the layer carries uniform shear through its thickness and nothing else.

The coordinate x runs across the pad from its centre, and w is the half-width. The film has thickness hs and plane-strain modulus Es; the layer has thickness ts and shear modulus Gs. The shear-lag length is ls = √(Es·hs·ts/Gs). The film displacement u (us at position x) is measured from the state in which the film follows the base completely and has tensile stress s0. The film stress is s0 + Es·du/dx, and the layer's traction on the film along +x is −Gs·u/ts.

The theorems take u(x) = −(s0·ls/Es)·sinh(x/ls)/cosh(w/ls) as given, with x and all parameters positive.
-/

open Real

namespace FilmStressAndShearTractionIn

/-- For the displacement u(x) = −(s0·ls/Es)·sinh(x/ls)/cosh(w/ls), the film stress s0 + Es·du/dx equals s0·(1 − cosh(x/ls)/cosh(w/ls)). -/
theorem film_stress_profile_from_displacement (x w s0 Es hs ts Gs ls : ℝ) (hx : 0 < x) (hw : 0 < w) (hs0 : 0 < s0) (hEs : 0 < Es)
    (hhs : 0 < hs) (hts : 0 < ts) (hGs : 0 < Gs) (els : ls = √(Es * hs * ts / Gs)) :
    s0 + Es * deriv (fun x ↦ (-s0) * √(Es * hs * ts / Gs) / Es * sinh (x / √(Es * hs * ts / Gs)) / cosh (w / √(Es * hs * ts / Gs))) x = s0 * (1 - cosh (x / ls) / cosh (w / ls)) := by
  subst els
  have hder : HasDerivAt (fun x ↦ (-s0) * √(Es * hs * ts / Gs) / Es * sinh (x / √(Es * hs * ts / Gs)) / cosh (w / √(Es * hs * ts / Gs))) _ x :=
    (((hasDerivAt_id' _).div_const (√(Es * hs * ts / Gs))).sinh.const_mul ((-s0) * √(Es * hs * ts / Gs) / Es)).div_const (cosh (w / √(Es * hs * ts / Gs)))
  rw [hder.deriv]
  field_simp
  ring

/-- For the displacement us = −(s0·ls/Es)·sinh(x/ls)/cosh(w/ls), the layer's shear traction on the film, −Gs·us/ts, equals s0·(hs/ls)·sinh(x/ls)/cosh(w/ls). -/
theorem shear_traction_profile_from_displacement (x w s0 Es hs ts Gs ls us : ℝ) (hx : 0 < x) (hw : 0 < w) (hs0 : 0 < s0) (hEs : 0 < Es)
    (hhs : 0 < hs) (hts : 0 < ts) (hGs : 0 < Gs) (els : ls = √(Es * hs * ts / Gs))
    (eus : us = (-s0) * ls / Es * sinh (x / ls) / cosh (w / ls)) :
    (-Gs) * us / ts = s0 * hs / ls * sinh (x / ls) / cosh (w / ls) := by
  subst eus els
  grind

end FilmStressAndShearTractionIn
